import Mathlib

/-!
# Maximum entropy spectra: stationarity and the evidence for the entropy weight α

The maximum entropy method estimates a spectral function from imaginary-time Green's function data with Gaussian errors by maximising Q = αS − χ²/2, with entropy S, misfit χ² and entropy weight α (al). For one energy cell and one datum, aa is the spectral weight, mm the default-model weight, and rr and gg are the kernel and datum in noise units.

The evidence is the data's probability density given α. In its Gaussian approximation, lm is an eigenvalue of R diag(a) Rᵀ, with R the kernel matrix in noise units and a the estimated weights. In the simplified model (quadratic entropy, uniform measure, unrestricted real weights), the default weights replace a, and dd is the component, along the corresponding eigenvector, of the data minus the default prediction, in noise units. All variables are assumed positive.
-/

open Real

namespace MaximumEntropySpectraStationarityAndThe

/-- For one cell and one datum, with S = aa − mm − aa·ln(aa/mm) and χ² = (rr·aa − gg)², the derivative of Q = al·S − χ²/2 with respect to the weight aa is −al·ln(aa/mm) − rr·(rr·aa − gg). -/
theorem entropy_minus_misfit_deriv_single_cell (aa mm rr gg al : ℝ) (haa : 0 < aa) (hmm : 0 < mm) (hrr : 0 < rr) (hgg : 0 < gg)
    (hal : 0 < al) :
    deriv (fun aa ↦ al * (aa - mm - aa * log (aa / mm)) - (rr * aa - gg) ^ 2 / 2) aa = (-al) * log (aa / mm) - rr * (rr * aa - gg) := by
  have hder : HasDerivAt (fun aa ↦ al * (aa - mm - aa * log (aa / mm)) - (rr * aa - gg) ^ 2 / 2) _ aa :=
    ((((hasDerivAt_id' _).sub_const mm).fun_sub ((hasDerivAt_id' _).fun_mul (((hasDerivAt_id' _).div_const mm).log (by positivity)))).const_mul al).fun_sub (((((hasDerivAt_id' _).const_mul rr).sub_const gg).fun_pow 2).div_const 2)
  rw [hder.deriv]
  field_simp
  ring

/-- With the eigenvalue lm held fixed, 2·al times the derivative with respect to al of its term ½·ln[al/(al + lm)] in the log evidence equals lm/(al + lm). -/
theorem log_evidence_determinant_term_slope_at_fixed_eigenvalue (al lm : ℝ) (hal : 0 < al) (hlm : 0 < lm) :
    2 * al * deriv (fun al ↦ log (al / (al + lm)) / 2) al = lm / (al + lm) := by
  have hder : HasDerivAt (fun al ↦ log (al / (al + lm)) / 2) _ al :=
    (((hasDerivAt_id' _).fun_div ((hasDerivAt_id' _).add_const lm) (by positivity)).log (by positivity)).div_const 2
  rw [hder.deriv]
  field_simp
  ring

/-- In the simplified model, one eigenvector contributes −½·[al·dd²/(al + lm) + ln(1 + lm/al)] to the log evidence. Its derivative with respect to al, multiplied by 2·al, equals −al·lm·dd²/(al + lm)² + lm/(al + lm). -/
theorem simplified_model_log_evidence_term_slope (al lm dd : ℝ) (hal : 0 < al) (hlm : 0 < lm) (hdd : 0 < dd) :
    2 * al * deriv (fun al ↦ (-(al * dd ^ 2 / (al + lm) + log (1 + lm / al))) / 2) al = (-al) * lm * dd ^ 2 / (al + lm) ^ 2 + lm / (al + lm) := by
  have hder : HasDerivAt (fun al ↦ (-(al * dd ^ 2 / (al + lm) + log (1 + lm / al))) / 2) _ al :=
    ((((hasDerivAt_id' _).mul_const (dd ^ 2)).fun_div ((hasDerivAt_id' _).add_const lm) (by positivity)).fun_add ((((hasDerivAt_const _ lm).fun_div (hasDerivAt_id' _) (by positivity)).const_add 1).log (by positivity))).fun_neg.div_const 2
  rw [hder.deriv]
  field_simp
  ring

/-- In the simplified model, the coefficient al²/(al + lm)² of dd² in χ², multiplied by the variance 1 + lm/al of that component, equals 1 − lm/(al + lm). -/
theorem simplified_model_misfit_coefficient_times_variance (al lm : ℝ) (hal : 0 < al) (hlm : 0 < lm) :
    al ^ 2 / (al + lm) ^ 2 * (1 + lm / al) = 1 - lm / (al + lm) := by
  field_simp
  ring

end MaximumEntropySpectraStationarityAndThe
